import Mathlib

/-!
# Migration of a spherical melt inclusion in a temperature gradient

A spherical indium-rich melt inclusion of radius a migrates through solid indium phosphide, in a temperature gradient that is G0 far away. Heat conduction and phosphorus diffusion are steady, and latent heat, capillarity and melt flow are neglected. Melt at the interface has the equilibrium composition, phosphorus does not diffuse in the solid, and both phases have the same atom density.

KS and KL are the thermal conductivities of solid and melt, r is the distance from the centre, and th is the angle from the far gradient. Gi is the gradient inside the inclusion and D the diffusion coefficient of phosphorus in the melt. slope is the derivative of the melt's equilibrium phosphorus concentration (atoms per volume) with respect to temperature. dC is the concentration in the solid minus that in the melt at the centre. v is the leading-order migration speed, and ep is slope·Gi·a/dC.
-/

open Real

namespace MigrationOfASphericalMeltInclusion

/-- At the surface of the inclusion, the temperature fields of melt and solid, both measured from the temperature at the centre, have the same value. -/
theorem temperature_continuous_at_interface (KS KL G0 a th : ℝ) (hKS : 0 < KS) (hKL : 0 < KL) (hG0 : 0 < G0) (ha : 0 < a)
    (hth : 0 < th) :
    3 * KS * G0 / (2 * KS + KL) * a * cos th = (G0 * a + a ^ 3 * G0 * (KS - KL) / (2 * KS + KL) / a ^ 2) * cos th := by
  field_simp
  ring

/-- At the surface of the inclusion, conductivity times the radial derivative of the temperature is the same in melt and solid. -/
theorem normal_heat_flux_continuous_at_interface (KS KL G0 a th : ℝ) (hKS : 0 < KS) (hKL : 0 < KL) (hG0 : 0 < G0) (ha : 0 < a)
    (hth : 0 < th) :
    KL * deriv (fun r ↦ 3 * KS * G0 / (2 * KS + KL) * r * cos th) a = KS * deriv (fun r ↦ (G0 * r + a ^ 3 * G0 * (KS - KL) / (2 * KS + KL) / r ^ 2) * cos th) a := by
  have hder1 : HasDerivAt (fun r ↦ 3 * KS * G0 / (2 * KS + KL) * r * cos th) _ a :=
    ((hasDerivAt_id' _).const_mul (3 * KS * G0 / (2 * KS + KL))).mul_const (cos th)
  have hder2 : HasDerivAt (fun r ↦ (G0 * r + a ^ 3 * G0 * (KS - KL) / (2 * KS + KL) / r ^ 2) * cos th) _ a :=
    (((hasDerivAt_id' _).const_mul G0).fun_add ((hasDerivAt_const _ (a ^ 3 * G0 * (KS - KL) / (2 * KS + KL))).fun_div ((hasDerivAt_id' _).fun_pow 2) (by positivity))).mul_const (cos th)
  rw [hder1.deriv, hder2.deriv]
  field_simp
  ring

/-- At the surface of the inclusion, D times the radial derivative of the phosphorus concentration in the melt equals dC times v cos th, the normal velocity of a sphere translating at speed v. -/
theorem interface_phosphorus_balance_of_translating_sphere (KS KL G0 a D slope dC th Gi v : ℝ) (hKS : 0 < KS) (hKL : 0 < KL) (hG0 : 0 < G0)
    (ha : 0 < a) (hD : 0 < D) (hslope : 0 < slope) (hdC : 0 < dC) (hth : 0 < th)
    (eGi : Gi = 3 * KS * G0 / (2 * KS + KL)) (ev : v = D * slope * Gi / dC) :
    D * deriv (fun r ↦ slope * (3 * KS * G0 / (2 * KS + KL)) * r * cos th) a = dC * v * cos th := by
  subst ev eGi
  have hder : HasDerivAt (fun r ↦ slope * (3 * KS * G0 / (2 * KS + KL)) * r * cos th) _ a :=
    ((hasDerivAt_id' _).const_mul (slope * (3 * KS * G0 / (2 * KS + KL)))).mul_const (cos th)
  rw [hder.deriv]
  field_simp

/-- The ratio ep equals the migration speed v divided by the diffusion speed D/a. -/
theorem ep_eq_migration_speed_over_diffusion_speed (KS KL G0 a D slope dC Gi ep v : ℝ) (hKS : 0 < KS) (hKL : 0 < KL) (hG0 : 0 < G0)
    (ha : 0 < a) (hD : 0 < D) (hslope : 0 < slope) (hdC : 0 < dC)
    (eGi : Gi = 3 * KS * G0 / (2 * KS + KL)) (eep : ep = slope * Gi * a / dC)
    (ev : v = D * slope * Gi / dC) :
    ep = v * a / D := by
  subst ev eep eGi
  field_simp

end MigrationOfASphericalMeltInclusion
